import Mathlib

/-!
# Reorganisation and relaxation energies of a mixed-valence dimer

Two equivalent metal centres, L and R, share one odd electron. The antisymmetric mode, with mass-weighted coordinate q, has angular frequency ws and linear vibronic coupling constant gs. Without electronic coupling, the states localised on L and R have energies ws²q²/2 + gs·q and ws²q²/2 − gs·q, apart from a common q-independent term. The R state has its minimum at q = gs/ws².

The symmetric mode Q, the change in metal–metal distance from its ground-state value, has reduced mass ms and angular frequency Os. The electronic coupling falls linearly with distance, H(Q) = H₀ − fs·Q, so fs = −dH/dQ. In the Born–Oppenheimer approximation, at q = 0 and with H(Q) > 0, the upper adiabatic surface is H₀ + ms·Os²Q²/2 − 2fs·Q, with its minimum at Q = 2fs/(ms·Os²). All five parameters ws, gs, ms, Os and fs are positive.
-/

open Real

namespace ReorganisationAndRelaxationEnergiesOfA

/-- At q = gs/ws², the energy of the state localised on L exceeds that of the state localised on R by 2gs²/ws². This vertical gap is the reorganisation energy of the antisymmetric mode. -/
theorem antisymmetric_mode_reorganisation_energy (ws gs : ℝ) (hws : 0 < ws) (hgs : 0 < gs) :
    ws ^ 2 * (gs / ws ^ 2) ^ 2 / 2 + gs * (gs / ws ^ 2) - (ws ^ 2 * (gs / ws ^ 2) ^ 2 / 2 - gs * (gs / ws ^ 2)) = 2 * gs ^ 2 / ws ^ 2 := by
  ring

/-- At Q = 2fs/(ms·Os²), the Q-dependent part of the upper surface, ms·Os²Q²/2 − 2fs·Q, equals −2fs²/(ms·Os²). The upper state thus lies lower there than at Q = 0 by the relaxation energy 2fs²/(ms·Os²). -/
theorem symmetric_mode_relaxation_energy (ms Os fs : ℝ) (hms : 0 < ms) (hOs : 0 < Os) (hfs : 0 < fs) :
    ms * Os ^ 2 * (2 * fs / (ms * Os ^ 2)) ^ 2 / 2 - 2 * fs * (2 * fs / (ms * Os ^ 2)) = (-2) * fs ^ 2 / (ms * Os ^ 2) := by
  field_simp
  ring

end ReorganisationAndRelaxationEnergiesOfA
